import Mathlib

/-!
# Emitter and oxide masses in the Fowler–Nordheim law

Electrons tunnel from a gate (zero-temperature electron gas, parabolic band) through a triangular oxide barrier without image potential. Energy and in-plane wave vector are conserved; the transmission is exp(−G), with WKB exponent G. Linearising G gives the Fowler–Nordheim current density J = AF²exp(−B/F), where B = 4√(2·mo)·ph^(3/2)/(3·hb·qs).

Symbols: hb is ħ (h = 2πħ); qs the elementary charge; Fs the oxide field F; ph the barrier height (an energy); ms the gate electron mass; mo the oxide tunnelling mass; mt the oxide in-plane mass (elsewhere set to ms); kx the normal wave number; kf the Fermi wave number; ep the normal energy's depth below the Fermi level; ds = hb·qs·Fs/(2√(2·mo·ph)) the energy window; u = ep/ds. In the WKB exponent theorem bs is the dimensionless B/F; in the field slope theorem it is B itself.
-/

open Real

namespace EmitterAndOxideMassesInThe

/-- The product of the charge, the density of states 2/(2π)³ including spin, the normal velocity hb·kx/ms and the area π(kf² − kx²) of the occupied disc equals the supply integrand qs·hb·kx·(kf² − kx²)/(4π²·ms). -/
theorem state_count_gives_supply_integrand (hb qs ms kx kf : ℝ) (hhb : 0 < hb) (hqs : 0 < qs) (hms : 0 < ms) (hkx : 0 < kx)
    (hkf : 0 < kf) :
    2 * qs / (2 * π) ^ 3 * (hb * kx / ms) * π * (kf ^ 2 - kx ^ 2) = qs * hb / (4 * π ^ 2 * ms) * kx * (kf ^ 2 - kx ^ 2) := by
  field_simp
  ring

/-- The supply per unit normal energy, qs·ms·ep/(2π²·hb³) with ep = hb²(kf² − kx²)/(2·ms), times the derivative of the normal energy with respect to kx equals the supply integrand in kx. Both forms carry the gate mass ms. -/
theorem supply_integrand_in_energy_matches_wave_number_form (hb qs ms kx kf : ℝ) (hhb : 0 < hb) (hqs : 0 < qs) (hms : 0 < ms) (hkx : 0 < kx)
    (hkf : 0 < kf) :
    qs * ms / (2 * π ^ 2 * hb ^ 3) * (hb ^ 2 * (kf ^ 2 - kx ^ 2) / (2 * ms)) * deriv (fun kx ↦ hb ^ 2 * kx ^ 2 / (2 * ms)) kx = qs * hb / (4 * π ^ 2 * ms) * kx * (kf ^ 2 - kx ^ 2) := by
  have hder : HasDerivAt (fun kx ↦ hb ^ 2 * kx ^ 2 / (2 * ms)) _ kx :=
    (((hasDerivAt_id' _).fun_pow 2).const_mul (hb ^ 2)).div_const (2 * ms)
  rw [hder.deriv]
  field_simp
  ring

/-- The WKB exponent of the triangular barrier, written as bs·(1 + 2u/(3·bs))^(3/2) with bs = B/F, has derivative 1 with respect to the scaled depth u at u = 0. -/
theorem wkb_exponent_has_unit_slope_in_scaled_depth (bs : ℝ) (hbs : 0 < bs) :
    deriv (fun u ↦ bs * (√(1 + 2 * u / (3 * bs))) ^ 3) 0 = 1 := by
  have hder : HasDerivAt (fun u ↦ bs * (√(1 + 2 * u / (3 * bs))) ^ 3) _ 0 :=
    ((((((hasDerivAt_id' _).const_mul 2).div_const (3 * bs)).const_add 1).sqrt (by positivity)).fun_pow 3).const_mul bs
  rw [hder.deriv]
  grind

/-- The linearised current integrand ep·exp(−ep/ds) has zero derivative with respect to the depth ep at ep = ds. -/
theorem linearised_integrand_stationary_at_energy_window (ds : ℝ) (hds : 0 < ds) :
    deriv (fun ep ↦ ep * exp ((-ep) / ds)) ds = 0 := by
  have hder : HasDerivAt (fun ep ↦ ep * exp ((-ep) / ds)) _ ds :=
    (hasDerivAt_id' _).fun_mul ((hasDerivAt_id' _).fun_neg.div_const ds).exp
  rw [hder.deriv]
  field_simp
  ring

/-- With the energy window ds written out, qs·mt·ds²/(2π²·hb³) equals qs³·Fs²/(8π·h·ph) times the mass ratio mt/mo. -/
theorem prefactor_carries_in_plane_to_tunnelling_mass_ratio (hb qs Fs ph mo mt : ℝ) (hhb : 0 < hb) (hqs : 0 < qs) (hFs : 0 < Fs) (hph : 0 < ph)
    (hmo : 0 < mo) (hmt : 0 < mt) :
    qs * mt * (hb * qs * Fs / (2 * √(2 * mo * ph))) ^ 2 / (2 * π ^ 2 * hb ^ 3) = qs ^ 3 * mt * Fs ^ 2 / (8 * π * (2 * π * hb) * mo * ph) := by
  field_simp
  rw [Real.sq_sqrt (by positivity)]
  ring

/-- The field Fs times the derivative of ln(Fs²·exp(−bs/Fs)) with respect to Fs equals 2 + bs/Fs. Here bs is the Fowler–Nordheim constant B. -/
theorem logarithmic_field_slope_of_fowler_nordheim_current (Fs bs : ℝ) (hFs : 0 < Fs) (hbs : 0 < bs) :
    Fs * deriv (fun Fs ↦ log (Fs ^ 2 * exp ((-bs) / Fs))) Fs = 2 + bs / Fs := by
  have hder : HasDerivAt (fun Fs ↦ log (Fs ^ 2 * exp ((-bs) / Fs))) _ Fs :=
    (((hasDerivAt_id' _).fun_pow 2).fun_mul ((hasDerivAt_const _ (-bs)).fun_div (hasDerivAt_id' _) (by positivity)).exp).log (by positivity)
  rw [hder.deriv]
  field_simp
  ring

/-- For the prefactor A = qs³·ms/(8π·h·mo·ph), the product A·B² equals 2·qs·ms·ph²/(9π²·hb³), which does not contain the oxide tunnelling mass. -/
theorem oxide_mass_cancels_from_prefactor_times_slope_squared (hb qs ph ms mo : ℝ) (hhb : 0 < hb) (hqs : 0 < qs) (hph : 0 < ph) (hms : 0 < ms)
    (hmo : 0 < mo) :
    qs ^ 3 * ms / (8 * π * (2 * π * hb) * mo * ph) * (4 * √(2 * mo) * (√ph) ^ 3 / (3 * hb * qs)) ^ 2 = 2 * qs * ms * ph ^ 2 / (9 * π ^ 2 * hb ^ 3) := by
  grind

end EmitterAndOxideMassesInThe
